import Mathlib

/-!
# Dopant depth profile from a decaying bias in plasma doping

In plasma doping the wafer sits at potential −V, where V = Va·exp(−t/Ts) decays from Va > 0 over time t with time constant Ts. Singly charged ions, each carrying one retained dopant atom, arrive with constant flux Js (per area and time) until V reaches a final value. Starting from rest, they cross the sheath without collisions, quickly compared with Ts. Each atom stops at a depth proportional to V^ms, with exponent ms > 0 and no straggle; xa is the depth at V = Va. The stopping depth is then xa·exp(−ms·t/Ts), and for a depth x within the swept interval, (Js·Ts/ms)·log(xa/x) atoms per unit area lie deeper than x. If a constant ion current I also discharges the wafer, of capacitance C and grounded through a resistance R, then V instead obeys dV/dt = −(V + U)/Ts, with Ts = R·C and U = I·R.
-/

open Real

namespace DopantDepthProfileFromADecaying

/-- For t > 0, the stopping depth r = xa·exp(−ms·t/Ts) of the exponential decay changes at the rate dr/dt = −ms·r/Ts. -/
theorem stopping_depth_rate_of_change (t Ts ms xa : ℝ) (ht : 0 < t) (hTs : 0 < Ts) (hms : 0 < ms) (hxa : 0 < xa) :
    deriv (fun t ↦ xa * exp ((-ms) * t / Ts)) t = (-ms) * xa * exp ((-ms) * t / Ts) / Ts := by
  have hder : HasDerivAt (fun t ↦ xa * exp ((-ms) * t / Ts)) _ t :=
    (((hasDerivAt_id' _).const_mul (-ms)).div_const Ts).exp.const_mul xa
  rw [hder.deriv]
  ring

/-- For x > 0, minus the derivative of (Js·Ts/ms)·log(xa/x) with respect to depth x equals Js·Ts/(ms·x). Within the swept interval, this is the dopant concentration left by the decay. -/
theorem concentration_from_cumulative_dose_is_inverse_depth (x Ts ms Js xa : ℝ) (hx : 0 < x) (hTs : 0 < Ts) (hms : 0 < ms) (hJs : 0 < Js)
    (hxa : 0 < xa) :
    -deriv (fun x ↦ Js * Ts / ms * log (xa / x)) x = Js * Ts / (ms * x) := by
  have hder : HasDerivAt (fun x ↦ Js * Ts / ms * log (xa / x)) _ x :=
    (((hasDerivAt_const _ xa).fun_div (hasDerivAt_id' _) (by positivity)).log (by positivity)).const_mul (Js * Ts / ms)
  rw [hder.deriv]
  field_simp
  ring

/-- For t > 0, the voltage V = (Va + U)·exp(−t/Ts) − U satisfies dV/dt = −(V + U)/Ts, the equation for discharge through the resistor and by the ion current. -/
theorem bias_with_ion_current_satisfies_circuit_equation (t Ts Va U : ℝ) (ht : 0 < t) (hTs : 0 < Ts) (hVa : 0 < Va) (hU : 0 < U) :
    deriv (fun t ↦ (Va + U) * exp ((-t) / Ts) - U) t = (-((Va + U) * exp ((-t) / Ts) - U + U)) / Ts := by
  have hder : HasDerivAt (fun t ↦ (Va + U) * exp ((-t) / Ts) - U) _ t :=
    (((hasDerivAt_id' _).fun_neg.div_const Ts).exp.const_mul (Va + U)).sub_const U
  rw [hder.deriv]
  ring

/-- The voltage (Va + U)·exp(−t/Ts) − U equals Va at t = 0. -/
theorem bias_with_ion_current_starts_at_initial_voltage (Ts Va U : ℝ) (hTs : 0 < Ts) (hVa : 0 < Va) (hU : 0 < U) :
    (Va + U) * exp ((-0) / Ts) - U = Va := by
  norm_num

end DopantDepthProfileFromADecaying
